import Mathlib

/-!
# Dissociation probability of hydrogen at an equilibrating hot wire

H₂ molecules from an ideal Maxwellian gas at pressure p_g and temperature T_g strike a wire at temperature T_w. Every arriving molecule accommodates, no atoms return, and the state is steady. Hydrogen leaves as H and H₂ with the effusive fluxes of an equilibrium mixture at T_w, whose partial pressures obey p(H)²/p(H₂) = K.

The symbol fr is the dissociation probability: the leaving atom flux divided by twice the incident molecular flux. The symbol r is the ratio P*/K, where P* = p_g·√(T_w/T_g) is the pressure at which H₂ at T_w would deliver the actual incident flux. At fixed temperatures, r·fr is proportional to the leaving atom flux.

Atom conservation and the equilibrium condition lead to a quadratic equation for fr. The formula for its positive root, fr = (√(1 + 8r) − 1)/(4r), is taken here as a hypothesis.
-/

open Real

namespace DissociationProbabilityOfHydrogenAtAn

/-- For r > 0, the dissociation probability fr = (√(1 + 8r) − 1)/(4r) satisfies the quadratic equation 2r·fr² + fr = 1. -/
theorem dissociation_probability_satisfies_quadratic (r fr : ℝ) (hr : 0 < r) (efr : fr = (√(1 + 8 * r) - 1) / (4 * r)) :
    2 * r * fr ^ 2 + fr = 1 := by
  subst efr
  grind

/-- For r > 0, the dissociation probability fr = (√(1 + 8r) − 1)/(4r) can also be written as 2/(1 + √(1 + 8r)). -/
theorem dissociation_probability_rationalized_form (r fr : ℝ) (hr : 0 < r) (efr : fr = (√(1 + 8 * r) - 1) / (4 * r)) :
    fr = 2 / (1 + √(1 + 8 * r)) := by
  subst efr
  grind

/-- For r > 0 and a nonzero dissociation probability fr = (√(1 + 8r) − 1)/(4r), the product r·fr equals (1 − fr)/(2·fr). -/
theorem pressure_ratio_times_dissociation_probability (r fr : ℝ) (hr : 0 < r) (hne : 2 * fr ≠ 0) (efr : fr = (√(1 + 8 * r) - 1) / (4 * r)) :
    r * fr = (1 - fr) / (2 * fr) := by
  subst efr
  grind

end DissociationProbabilityOfHydrogenAtAn
